import Mathlib

/-!
# Slopes of the stress-assisted crack velocity in a silicon wafer bond

A crack runs along a hydrophilic silicon wafer bond. Its velocity is the difference between bond openings and closings at the front, which has a constant density of active sites. Both rates are thermally activated with a common prefactor. G is the mechanical energy released per unit of new crack area, W its value at threshold, where the crack stands still, and N the number of bonds per unit area.

D = (G − W)/N is the net work per bond and th = kT the thermal energy. The work lowers the opening barrier by q·D and raises the closing barrier by (1 − q)·D. At threshold, openings alone would advance the front at speed vs, and closings alone would move it back at the same speed.

For the symmetric barrier, q = 1/2, the velocity is 2·vs·sinh(g/(2X)), with g = G − W and X = N·kT.
-/

open Real

namespace SlopesOfTheStressAssistedCrack

/-- At threshold, the derivative of the crack velocity with respect to the net work per bond D is vs/th, for every positive fraction q. -/
theorem crack_velocity_slope_at_threshold (vs th q : ℝ) (hvs : 0 < vs) (hth : 0 < th) (hq : 0 < q) :
    deriv (fun D ↦ vs * (exp (q * D / th) - exp ((-(1 - q)) * D / th))) 0 = vs / th := by
  have hder : HasDerivAt (fun D ↦ vs * (exp (q * D / th) - exp ((-(1 - q)) * D / th))) _ 0 :=
    ((((hasDerivAt_id' _).const_mul q).div_const th).exp.fun_sub (((hasDerivAt_id' _).const_mul (-(1 - q))).div_const th).exp).const_mul vs
  rw [hder.deriv]
  simp
  ring

/-- Above threshold, the logarithm of the factor sinh(g/(2X)) in the symmetric-barrier velocity has the derivative 1/(2X·tanh(g/(2X))) with respect to g. -/
theorem log_sinh_velocity_factor_slope (g X : ℝ) (hg : 0 < g) (hX : 0 < X) :
    deriv (fun g ↦ log (sinh (g / (2 * X)))) g = 1 / (2 * X * tanh (g / (2 * X))) := by
  have hder : HasDerivAt (fun g ↦ log (sinh (g / (2 * X)))) _ g :=
    ((hasDerivAt_id' _).div_const (2 * X)).sinh.log (by positivity)
  rw [hder.deriv]
  rw [Real.tanh_eq_sinh_div_cosh]
  field_simp

end SlopesOfTheStressAssistedCrack
